import Mathlib

/-!
# Carrier-lifetime limit for Raman gain in a silicon waveguide

A pump of intensity xJ and photon energy xE amplifies a weak Stokes wave in a silicon waveguide, with Raman coefficient xg. Two-photon absorption (coefficient xb) attenuates the Stokes intensity at the rate 2·xb·xJ and creates electron–hole pairs of lifetime xt, whose density N obeys dN/dtt = xb·xJ²/(2·xE) − N/xt, with tt the time. At the Stokes wavelength, xa is the linear loss and xs the absorption cross-section per pair. All coefficients are constant.

The steady-state net Stokes gain per length is

g = −xa + (xg − 2·xb)·xJ − q·xJ², with q = xs·xt·xb/(2·xE).

For a reference intensity ΔI, put x = xJ/ΔI, xA = (xg − 2·xb)·ΔI and xC = q·ΔI². The critical lifetime is τc = xE·(xg − 2·xb)²/(2·xa·xb·xs). All variables in the theorems are positive.
-/

open Real

namespace CarrierLifetimeLimitForRamanGain

/-- The pair density N = xt·xb·xJ²/(2·xE)·(1 − exp(−tt/xt)) has a time derivative equal to the two-photon generation rate xb·xJ²/(2·xE) minus the decay rate N/xt. -/
theorem carrier_buildup_satisfies_rate_equation (xJ xb xt xE tt : ℝ) (hxJ : 0 < xJ) (hxb : 0 < xb) (hxt : 0 < xt) (hxE : 0 < xE)
    (htt : 0 < tt) :
    deriv (fun tt ↦ xt * xb * xJ ^ 2 / (2 * xE) * (1 - exp ((-tt) / xt))) tt = xb * xJ ^ 2 / (2 * xE) - xb * xJ ^ 2 / (2 * xE) * (1 - exp ((-tt) / xt)) := by
  have hder : HasDerivAt (fun tt ↦ xt * xb * xJ ^ 2 / (2 * xE) * (1 - exp ((-tt) / xt))) _ tt :=
    (((hasDerivAt_id' _).fun_neg.div_const xt).exp.const_sub 1).const_mul (xt * xb * xJ ^ 2 / (2 * xE))
  rw [hder.deriv]
  field_simp
  ring

/-- The net Stokes gain −xa + xA·x − xC·x² equals xA²/(4·xC) − xa minus xC times the squared distance of the scaled intensity x from xA/(2·xC). -/
theorem net_stokes_gain_completed_square (x xa xA xC : ℝ) (hx : 0 < x) (hxa : 0 < xa) (hxA : 0 < xA) (hxC : 0 < xC) :
    (-xa) + xA * x - xC * x ^ 2 = xA ^ 2 / (4 * xC) - xa - xC * (x - xA / (2 * xC)) ^ 2 := by
  field_simp
  ring

/-- At xJ = xE·(xg − 2·xb)/(xs·xt·xb), the vertex of the gain parabola, the expression for the net Stokes gain equals xa·(τc/xt − 1). -/
theorem gain_at_vertex_in_terms_of_critical_lifetime (xg xb xa xs xt xE : ℝ) (hxg : 0 < xg) (hxb : 0 < xb) (hxa : 0 < xa) (hxs : 0 < xs)
    (hxt : 0 < xt) (hxE : 0 < xE) :
    (xg - 2 * xb) * (xE * (xg - 2 * xb) / (xs * xt * xb)) - xa - xs * xt * xb * (xE * (xg - 2 * xb) / (xs * xt * xb)) ^ 2 / (2 * xE) = xa * (xE * (xg - 2 * xb) ^ 2 / (2 * xa * xb * xs) / xt - 1) := by
  field_simp
  ring

/-- For xg ≠ 2·xb, the derivative of the critical lifetime τc with respect to the Raman coefficient xg, divided by τc, equals 2/(xg − 2·xb). -/
theorem critical_lifetime_log_derivative_in_raman_coefficient (xg xb xa xs xE : ℝ) (hxg : 0 < xg) (hxb : 0 < xb) (hxa : 0 < xa) (hxs : 0 < xs)
    (hxE : 0 < xE) (hne : xE * (xg - 2 * xb) ^ 2 / (2 * xa * xb * xs) ≠ 0)
    (hne1 : xg - 2 * xb ≠ 0) :
    deriv (fun xg ↦ xE * (xg - 2 * xb) ^ 2 / (2 * xa * xb * xs)) xg / (xE * (xg - 2 * xb) ^ 2 / (2 * xa * xb * xs)) = 2 / (xg - 2 * xb) := by
  have hder : HasDerivAt (fun xg ↦ xE * (xg - 2 * xb) ^ 2 / (2 * xa * xb * xs)) _ xg :=
    ((((hasDerivAt_id' _).sub_const (2 * xb)).fun_pow 2).const_mul xE).div_const (2 * xa * xb * xs)
  rw [hder.deriv]
  field_simp
  ring

end CarrierLifetimeLimitForRamanGain
